import Mathlib

/-!
# Quasielastic neutron line for jump diffusion between tetrahedral sites of a bcc crystal

A classical particle jumps instantaneously and at random between nearest-neighbour tetrahedral sites of a rigid body-centred cubic crystal with cube edge a. Its mean residence time is τ, and all sites are equally likely. For a wave-vector transfer Q along a cube axis, the incoherent neutron scattering line S(Q,E) is the sum of a narrow and a broad Lorentzian.

Here qx = Qa/4 and sq = √(1 + 8 cos² qx). The half widths at half maximum, in units of ħ/τ, are lamN = (3 − sq)/4 (narrow) and lamB = (3 + sq)/4 (broad). Their weights are wN = [1 + (1 + 8 cos qx)/(3 sq)]/2 and wB = [1 − (1 + 8 cos qx)/(3 sq)]/2. The theorems take these expressions as given. Further, x = Eτ/ħ is the reduced energy transfer, and Sx = (πħ/τ)·S(Q,E) is the reduced line shape.
-/

open Real

namespace QuasielasticNeutronLineForJumpDiffusion

/-- For Q along a cube axis, the weighted mean of the narrow and broad half widths is 2(1 − cos qx)/3, in units of ħ/τ. -/
theorem weighted_mean_width_along_cube_axis (qx sq lamB lamN wB wN : ℝ) (hne : 3 * sq ≠ 0) (esq : sq = √(1 + 8 * (cos qx) ^ 2))
    (elamB : lamB = (3 + sq) / 4) (elamN : lamN = (3 - sq) / 4)
    (ewB : wB = (1 - (1 + 8 * cos qx) / (3 * sq)) / 2)
    (ewN : wN = (1 + (1 + 8 * cos qx) / (3 * sq)) / 2) :
    wN * lamN + wB * lamB = 2 * (1 - cos qx) / 3 := by
  subst ewN ewB elamN elamB esq
  field_simp
  ring

/-- At qx = π/2, that is Q = 2π/a, and for positive reduced energy transfer x, the weighted sum of the two Lorentzians is Sx = [1/(x² + 1/4) + 1/(x² + 1)]/3. -/
theorem line_shape_at_qx_pi_div_two (x Sx : ℝ) (hx : 0 < x) (hne : x ^ 2 + ((3 - √(1 + 8 * (cos (π / 2)) ^ 2)) / 4) ^ 2 ≠ 0)
    (hne1 : 3 * √(1 + 8 * (cos (π / 2)) ^ 2) ≠ 0)
    (hne2 : x ^ 2 + ((3 + √(1 + 8 * (cos (π / 2)) ^ 2)) / 4) ^ 2 ≠ 0)
    (eSx : Sx = (1 + (1 + 8 * cos (π / 2)) / (3 * √(1 + 8 * (cos (π / 2)) ^ 2))) / 2 * ((3 - √(1 + 8 * (cos (π / 2)) ^ 2)) / 4) / (x ^ 2 + ((3 - √(1 + 8 * (cos (π / 2)) ^ 2)) / 4) ^ 2) + (1 - (1 + 8 * cos (π / 2)) / (3 * √(1 + 8 * (cos (π / 2)) ^ 2))) / 2 * ((3 + √(1 + 8 * (cos (π / 2)) ^ 2)) / 4) / (x ^ 2 + ((3 + √(1 + 8 * (cos (π / 2)) ^ 2)) / 4) ^ 2)) :
    Sx = (1 / (x ^ 2 + 1 / 4) + 1 / (x ^ 2 + 1)) / 3 := by
  subst eSx
  simp
  ring

end QuasielasticNeutronLineForJumpDiffusion
